import Mathlib

/-!
# Field derivatives of the kinetic energy and orbital magnetic moment of a classical charge

A classical, nonrelativistic point particle of charge q and mass ms > 0 moves in a static, uniform magnetic field of strength Bs > 0 along z. Its coordinates across the field are x and y, and px and py are the corresponding canonical momenta. In SI units and the symmetric gauge A = (Bs/2)(−y, x, 0), its velocity components are vx = (px + q·Bs·y/2)/ms and vy = (py − q·Bs·x/2)/ms. The transverse kinetic energy ms(vx² + vy²)/2 is the only part of the Hamiltonian that depends on Bs. The orbital magnetic moment along the field is μ = (q/2)(x·vy − y·vx). Derivatives are taken with respect to Bs at fixed position and canonical momentum. The two identities are single-particle steps in deriving the Bohr–van Leeuwen theorem and the accompanying cancellation in the susceptibility.
-/

open Real

namespace FieldDerivativesOfTheKineticEnergy

/-- At fixed position and canonical momentum, minus the derivative of the transverse kinetic energy with respect to the field Bs equals the orbital magnetic moment μ = (q/2)(x·vy − y·vx). -/
theorem neg_field_deriv_kinetic_energy_eq_orbital_moment (x y px py q Bs ms : ℝ) (hBs : 0 < Bs) (hms : 0 < ms) :
    -deriv (fun Bs ↦ ((px + q * Bs * y / 2) ^ 2 + (py - q * Bs * x / 2) ^ 2) / (2 * ms)) Bs = q / 2 * (x * (py - q * Bs * x / 2) / ms - y * (px + q * Bs * y / 2) / ms) := by
  have hder : HasDerivAt (fun Bs ↦ ((px + q * Bs * y / 2) ^ 2 + (py - q * Bs * x / 2) ^ 2) / (2 * ms)) _ Bs :=
    (((((((hasDerivAt_id' _).const_mul q).mul_const y).div_const 2).const_add px).fun_pow 2).fun_add ((((((hasDerivAt_id' _).const_mul q).mul_const x).div_const 2).const_sub py).fun_pow 2)).div_const (2 * ms)
  rw [hder.deriv]
  ring

/-- At fixed position and canonical momentum, the derivative of the orbital magnetic moment μ with respect to the field Bs equals the diamagnetic term −q²(x² + y²)/(4·ms). -/
theorem field_deriv_orbital_moment_eq_diamagnetic_term (x y px py q Bs ms : ℝ) (hBs : 0 < Bs) (hms : 0 < ms) :
    deriv (fun Bs ↦ q / 2 * (x * (py - q * Bs * x / 2) / ms - y * (px + q * Bs * y / 2) / ms)) Bs = (-q ^ 2) * (x ^ 2 + y ^ 2) / (4 * ms) := by
  have hder : HasDerivAt (fun Bs ↦ q / 2 * (x * (py - q * Bs * x / 2) / ms - y * (px + q * Bs * y / 2) / ms)) _ Bs :=
    ((((((((hasDerivAt_id' _).const_mul q).mul_const x).div_const 2).const_sub py).const_mul x).div_const ms).fun_sub (((((((hasDerivAt_id' _).const_mul q).mul_const y).div_const 2).const_add px).const_mul y).div_const ms)).const_mul (q / 2)
  rw [hder.deriv]
  ring

end FieldDerivativesOfTheKineticEnergy
